import Mathlib

/-!
# Wall loss of O atoms from decay rates in two tubes

After a discharge in oxygen is switched off, O atoms diffuse to the wall of a long silica tube, where each arriving atom is lost with probability q. The one-way fluxes at the wall are taken as the Maxwellian flux plus or minus half the net flux.

S, also written sx, is the net flux to the wall divided by the atom density there. The mean thermal speed is w or V; where the temperature Tt appears, it is V√Tt instead. The loss probability is then 4S/(mean speed + 2S).

Two tubes of radii Ra and Rb have late-time decay rates Ka and Kb. They share the diffusion coefficient Dd, the loss probability and the first-order volume loss rate ν. To second order in SR/Dd, the decay rate in a tube of radius R is ν + 2S/R − S²/(2Dd).
-/

open Real

namespace WallLossOfOAtomsFrom

/-- With a net flux per unit density of qw/(4(1 − q/2)), the one-way flux leaving the wall is the arriving flux times 1 − q. -/
theorem returning_flux_eq_surviving_fraction_of_arriving_flux (w q : ℝ) (hw : 0 < w) (hq : 0 < q) (hne : 8 * (1 - q / 2) ≠ 0) :
    (1 - q) * (w / 4 + q * w / (8 * (1 - q / 2))) = w / 4 - q * w / (8 * (1 - q / 2)) := by
  grind

/-- At fixed mean thermal speed V, the derivative of the loss probability 4S/(V + 2S) with respect to S is 4V/(V + 2S)². -/
theorem deriv_loss_probability_wrt_flux_density_ratio (S V : ℝ) (hS : 0 < S) (hV : 0 < V) :
    deriv (fun S ↦ 4 * S / (V + 2 * S)) S = 4 * V / (V + 2 * S) ^ 2 := by
  have hder : HasDerivAt (fun S ↦ 4 * S / (V + 2 * S)) _ S :=
    ((hasDerivAt_id' _).const_mul 4).fun_div (((hasDerivAt_id' _).const_mul 2).const_add V) (by positivity)
  rw [hder.deriv]
  ring

/-- At fixed S, with a mean thermal speed V√Tt, the derivative of the loss probability with respect to temperature is −2SV√Tt/(Tt(V√Tt + 2S)²). -/
theorem deriv_loss_probability_wrt_temperature (S V Tt : ℝ) (hS : 0 < S) (hV : 0 < V) (hTt : 0 < Tt) :
    deriv (fun Tt ↦ 4 * S / (V * √Tt + 2 * S)) Tt = (-2) * S * V * √Tt / (Tt * (V * √Tt + 2 * S) ^ 2) := by
  have hder : HasDerivAt (fun Tt ↦ 4 * S / (V * √Tt + 2 * S)) _ Tt :=
    (hasDerivAt_const _ (4 * S)).fun_div ((((hasDerivAt_id' _).sqrt (by positivity)).const_mul V).add_const (2 * S)) (by positivity)
  rw [hder.deriv]
  field_simp
  rw [Real.sq_sqrt (by positivity)]
  ring

/-- The derivative of the volume loss rate, as inferred from the two tubes, with respect to the decay rate Ka is −(Ra/(Rb − Ra) − sx·Ra·Rb/(2(Rb − Ra)Dd)). The dependence of sx on Ka is included. -/
theorem deriv_volume_loss_rate_wrt_first_decay_rate (Ra Rb Ka Kb Dd sx : ℝ) (hRa : 0 < Ra) (hRb : 0 < Rb) (hKa : 0 < Ka) (hKb : 0 < Kb)
    (hDd : 0 < Dd) (hne : 2 * (Rb - Ra) ≠ 0) (hne1 : Rb - Ra ≠ 0)
    (hne2 : 2 * (Rb - Ra) * Dd ≠ 0) (esx : sx = Ra * Rb * (Ka - Kb) / (2 * (Rb - Ra))) :
    deriv (fun Ka ↦ (Rb * Kb - Ra * Ka) / (Rb - Ra) + (Ra * Rb * (Ka - Kb) / (2 * (Rb - Ra))) ^ 2 / (2 * Dd)) Ka = -(Ra / (Rb - Ra) - sx * Ra * Rb / (2 * (Rb - Ra) * Dd)) := by
  subst esx
  have hder : HasDerivAt (fun Ka ↦ (Rb * Kb - Ra * Ka) / (Rb - Ra) + (Ra * Rb * (Ka - Kb) / (2 * (Rb - Ra))) ^ 2 / (2 * Dd)) _ Ka :=
    ((((hasDerivAt_id' _).const_mul Ra).const_sub (Rb * Kb)).div_const (Rb - Ra)).fun_add ((((((hasDerivAt_id' _).sub_const Kb).const_mul (Ra * Rb)).div_const (2 * (Rb - Ra))).fun_pow 2).div_const (2 * Dd))
  rw [hder.deriv]
  grind

/-- The derivative of the inferred volume loss rate with respect to the decay rate Kb is Rb/(Rb − Ra) − sx·Ra·Rb/(2(Rb − Ra)Dd). The dependence of sx on Kb is included. -/
theorem deriv_volume_loss_rate_wrt_second_decay_rate (Ra Rb Ka Kb Dd sx : ℝ) (hRa : 0 < Ra) (hRb : 0 < Rb) (hKa : 0 < Ka) (hKb : 0 < Kb)
    (hDd : 0 < Dd) (hne : 2 * (Rb - Ra) ≠ 0) (hne1 : Rb - Ra ≠ 0)
    (hne2 : 2 * (Rb - Ra) * Dd ≠ 0) (esx : sx = Ra * Rb * (Ka - Kb) / (2 * (Rb - Ra))) :
    deriv (fun Kb ↦ (Rb * Kb - Ra * Ka) / (Rb - Ra) + (Ra * Rb * (Ka - Kb) / (2 * (Rb - Ra))) ^ 2 / (2 * Dd)) Kb = Rb / (Rb - Ra) - sx * Ra * Rb / (2 * (Rb - Ra) * Dd) := by
  subst esx
  have hder : HasDerivAt (fun Kb ↦ (Rb * Kb - Ra * Ka) / (Rb - Ra) + (Ra * Rb * (Ka - Kb) / (2 * (Rb - Ra))) ^ 2 / (2 * Dd)) _ Kb :=
    ((((hasDerivAt_id' _).const_mul Rb).sub_const (Ra * Ka)).div_const (Rb - Ra)).fun_add ((((((hasDerivAt_id' _).const_sub Ka).const_mul (Ra * Rb)).div_const (2 * (Rb - Ra))).fun_pow 2).div_const (2 * Dd))
  rw [hder.deriv]
  grind

/-- At fixed S, the derivative of the second-order term S²/(2Dd) in the volume loss rate with respect to the diffusion coefficient is −S²/(2Dd²). -/
theorem deriv_second_order_term_wrt_diffusion_coefficient (S Dd : ℝ) (hS : 0 < S) (hDd : 0 < Dd) :
    deriv (fun Dd ↦ S ^ 2 / (2 * Dd)) Dd = (-S ^ 2) / (2 * Dd ^ 2) := by
  have hder : HasDerivAt (fun Dd ↦ S ^ 2 / (2 * Dd)) _ Dd :=
    (hasDerivAt_const _ (S ^ 2)).fun_div ((hasDerivAt_id' _).const_mul 2) (by positivity)
  rw [hder.deriv]
  ring

end WallLossOfOAtomsFrom
